import Mathlib

/-!
# Silanol condensation kinetics and the sensitivity of inferred quantities to the gel time

In a fully hydrolysed silica sol at constant temperature and volume, each monomer carries f silanol groups (f = 4 for Si(OH)₄). Condensation starts at time zero, and the silanol concentration a obeys da/dx = −kk·a², where x is time and kk is the rate constant for silanol loss; aa is the initial silanol concentration. With equally reactive groups and loop-free clusters, the gel time is tt = 1/(g·kk·aa), where g = f − 2.

A silanol concentration ar measured at time ta, together with tt, then gives aa = ar·(1 + ta/(g·tt)) and kk = 1/(ar·(g·tt + ta)), and predicts the concentration ar·(g·tt + ta)/(g·tt + tb) at another time tb. These expressions are taken as given. The relative sensitivity of a quantity Q to the gel time is tt·∂(log Q)/∂tt, with g, ar, ta and tb fixed and log the natural logarithm. All variables are positive.
-/

open Real

namespace SilanolCondensationKineticsAndTheSensitivity

/-- At every positive time x, the time derivative of the silanol concentration aa/(1 + kk·aa·x) equals −kk times the square of that concentration. -/
theorem silanol_concentration_obeys_second_order_rate_law (x kk aa : ℝ) (hx : 0 < x) (hkk : 0 < kk) (haa : 0 < aa) :
    deriv (fun x ↦ aa / (1 + kk * aa * x)) x = (-kk) * (aa / (1 + kk * aa * x)) ^ 2 := by
  have hder : HasDerivAt (fun x ↦ aa / (1 + kk * aa * x)) _ x :=
    (hasDerivAt_const _ aa).fun_div (((hasDerivAt_id' _).const_mul (kk * aa)).const_add 1) (by positivity)
  rw [hder.deriv]
  field_simp
  ring

/-- The inferred initial silanol concentration ar·(1 + ta/(g·tt)) has relative sensitivity −ta/(g·tt + ta) to the gel time. -/
theorem initial_concentration_sensitivity_to_gel_time (g ar tt ta : ℝ) (hg : 0 < g) (har : 0 < ar) (htt : 0 < tt) (hta : 0 < ta) :
    tt * deriv (fun tt ↦ log (ar * (1 + ta / (g * tt)))) tt = (-ta) / (g * tt + ta) := by
  have hder : HasDerivAt (fun tt ↦ log (ar * (1 + ta / (g * tt)))) _ tt :=
    ((((hasDerivAt_const _ ta).fun_div ((hasDerivAt_id' _).const_mul g) (by positivity)).const_add 1).const_mul ar).log (by positivity)
  rw [hder.deriv]
  field_simp
  ring

/-- The inferred rate constant 1/(ar·(g·tt + ta)) has relative sensitivity −(1 − ta/(g·tt + ta)) to the gel time. -/
theorem rate_constant_sensitivity_to_gel_time (g ar tt ta : ℝ) (hg : 0 < g) (har : 0 < ar) (htt : 0 < tt) (hta : 0 < ta) :
    tt * deriv (fun tt ↦ log (1 / (ar * (g * tt + ta)))) tt = -(1 - ta / (g * tt + ta)) := by
  have hder : HasDerivAt (fun tt ↦ log (1 / (ar * (g * tt + ta)))) _ tt :=
    ((hasDerivAt_const _ 1).fun_div ((((hasDerivAt_id' _).const_mul g).add_const ta).const_mul ar) (by positivity)).log (by positivity)
  rw [hder.deriv]
  field_simp
  ring

/-- The silanol concentration predicted for time tb from the reading at time ta has relative sensitivity tb/(g·tt + tb) − ta/(g·tt + ta) to the gel time. -/
theorem predicted_concentration_sensitivity_to_gel_time (g ar tt ta tb : ℝ) (hg : 0 < g) (har : 0 < ar) (htt : 0 < tt) (hta : 0 < ta)
    (htb : 0 < tb) :
    tt * deriv (fun tt ↦ log (ar * (g * tt + ta) / (g * tt + tb))) tt = tb / (g * tt + tb) - ta / (g * tt + ta) := by
  have hder : HasDerivAt (fun tt ↦ log (ar * (g * tt + ta) / (g * tt + tb))) _ tt :=
    (((((hasDerivAt_id' _).const_mul g).add_const ta).const_mul ar).fun_div (((hasDerivAt_id' _).const_mul g).add_const tb) (by positivity)).log (by positivity)
  rw [hder.deriv]
  field_simp
  ring

end SilanolCondensationKineticsAndTheSensitivity
